import Mathlib

/-!
# Transmission through a single site between two leads

Non-interacting electrons pass through a single site joined to a left and a right lead. The widths a = ΓL and b = ΓR are positive and independent of energy; each is −2 times the imaginary part of that lead's retarded self-energy on the site. The symbol x = E − ε is the electron energy E minus the site energy ε, where ε includes the real parts of both self-energies. The transmission per spin is taken to be T = a·b/(x² + (a + b)²/4).
-/

open Real

namespace TransmissionThroughASingleSiteBetween

/-- One minus the transmission equals x² + (a − b)²/4 divided by x² + (a + b)²/4. -/
theorem one_sub_transmission_eq (x a b : ℝ) (ha : 0 < a) (hb : 0 < b) (hne : x ^ 2 + (a + b) ^ 2 / 4 ≠ 0) :
    1 - a * b / (x ^ 2 + (a + b) ^ 2 / 4) = (x ^ 2 + (a - b) ^ 2 / 4) / (x ^ 2 + (a + b) ^ 2 / 4) := by
  field_simp
  ring

/-- When the electron energy lies above the site energy by half the sum of the two widths, the transmission is 2ab/(a + b)². -/
theorem transmission_at_half_total_width (a b : ℝ) (ha : 0 < a) (hb : 0 < b) :
    a * b / (((a + b) / 2) ^ 2 + (a + b) ^ 2 / 4) = 2 * a * b / (a + b) ^ 2 := by
  field_simp
  ring

end TransmissionThroughASingleSiteBetween
